import Mathlib

/-!
# Curie–Weiss law of a strained paraelectric film: fixed-strain potential and systematic errors

A paraelectric (001) film of a cubic crystal has equal in-plane strains ux, fixed by its substrate, and a free upper face. Its Gibbs energy is quartic in the normal polarization P, with coefficient bx of P⁴/4, compliances s11, s12 and transverse electrostrictive coefficient Qx; sgs is each in-plane stress, Fx the fixed-strain potential, ez the vacuum permittivity. At temperature Tx the out-of-plane relative permittivity ε, with background ebx, obeys yx = 1/(ε−ebx) = (Tx−θ)/Cx, where θ = Tz+bs·ux. Cx is the Curie constant, Tz the stress-free Curie–Weiss temperature, and bs = dθ/dux; in the error theorems these are fitted values. Further, ax is the in-plane lattice constant, ar the assumed and ar(1+rx) the true stress-free one; gx is the thermal misfit strain per kelvin, counted from temperature Trx; kx is a relative error in ε; qx = 1/(1+bs·gx) and wx = 1+ebx·yx.
-/

open Real

namespace CurieWeissLawOfAStrained

/-- Inserting the in-plane stress sgs = (ux − Qx·P²)/(s11 + s12) into the Legendre transform of the Gibbs energy gives the stress-free quadratic and quartic terms in P plus the elastic term (ux − Qx·P²)²/(s11 + s12). This is stated for positive P, bx, s11 and s12. -/
theorem fixed_strain_potential_after_eliminating_stress (P Tx Tz Cx ez bx s11 s12 Qx ux sgs Fx : ℝ) (hP : 0 < P) (hTx : 0 < Tx) (hTz : 0 < Tz)
    (hCx : 0 < Cx) (hez : 0 < ez) (hbx : 0 < bx) (hs11 : 0 < s11) (hs12 : 0 < s12)
    (esgs : sgs = (ux - Qx * P ^ 2) / (s11 + s12))
    (eFx : Fx = (Tx - Tz) * P ^ 2 / (2 * ez * Cx) + bx * P ^ 4 / 4 - s11 * (sgs ^ 2 + sgs ^ 2) / 2 - s12 * sgs * sgs - Qx * (sgs + sgs) * P ^ 2 + ux * (sgs + sgs)) :
    Fx = (Tx - Tz) * P ^ 2 / (2 * ez * Cx) + bx * P ^ 4 / 4 + (ux - Qx * P ^ 2) ^ 2 / (s11 + s12) := by
  subst eFx esgs
  field_simp
  ring

/-- For positive bs and rx, the Curie–Weiss temperature Tz + bs·(ax/ar − 1) keeps its value when the strain is referred to the lattice constant ar(1 + rx), provided Tz is replaced by Tz + bs·rx and the slope bs by bs(1 + rx). -/
theorem reference_lattice_error_absorbed_in_intercept_and_slope (Tz ax ar rx bs : ℝ) (hTz : 0 < Tz) (hax : 0 < ax) (har : 0 < ar) (hrx : 0 < rx)
    (hbs : 0 < bs) :
    Tz + bs * (ax / ar - 1) = Tz + bs * rx + bs * (1 + rx) * (ax / (ar * (1 + rx)) - 1) := by
  field_simp
  ring

/-- For positive bs and gx, a film with temperature-dependent strain ux + gx(Tx − Trx), Curie constant qx·Cx, strain slope qx·bs and stress-free Curie–Weiss temperature Trx + qx(Tz − Trx) has the same 1/(ε − ebx) as a film with constant strain ux and parameters Cx, bs and Tz. -/
theorem thermal_misfit_absorbed_by_rescaling_parameters (Tx Tz Cx ux bs gx Trx qx : ℝ) (hTx : 0 < Tx) (hTz : 0 < Tz) (hCx : 0 < Cx)
    (hbs : 0 < bs) (hgx : 0 < gx) (hTrx : 0 < Trx) (eqx : qx = 1 / (1 + bs * gx)) :
    (Tx - Trx - qx * (Tz - Trx) - qx * bs * (ux + gx * (Tx - Trx))) / (qx * Cx) = (Tx - Tz - bs * ux) / Cx := by
  subst eqx
  field_simp
  ring

/-- Multiplying the permittivity ε = ebx + 1/yx by 1 + kx, with kx positive, turns yx = 1/(ε − ebx) into yx/(1 + kx·wx), where wx = 1 + ebx·yx. -/
theorem inverse_permittivity_under_scale_error (yx ebx kx wx : ℝ) (hyx : 0 < yx) (hebx : 0 < ebx) (hkx : 0 < kx)
    (hne : (1 + kx) * (ebx + 1 / yx) - ebx ≠ 0) (ewx : wx = 1 + ebx * yx) :
    1 / ((1 + kx) * (ebx + 1 / yx) - ebx) = yx / (1 + kx * wx) := by
  subst ewx
  grind

end CurieWeissLawOfAStrained
